import Mathlib

/-!
# Source-mode amplitude in a double-gate fin: two identities

A semiconductor fin (width t_s, permittivity ε_s) has an insulator (thickness t_i, permittivity ε_i) and a grounded gate on each side. All layers are uniform and charge-free. The source-plane potential g(x) equals S inside the fin. Along the channel, the potential decays in modes u(x)·exp(−y/λ), with u(0) = 1 at the centre. A mode's amplitude is M/N, with projection M = ∫εgu dx and norm N = ∫εu² dx, taken from gate to gate.

Here lam is λ, a = t_s/(2λ), b = t_i/λ, and ps = 2a/sin(2a). The ratio rs = ε_i/ε_s equals tan(a)·tan(b) by the interface conditions. Ms = 2λ²·rs·cos(a)/(bλ) is M/(ε_s·S) when g falls linearly to zero across each insulator. When g = S up to the gates, M/(ε_s·S) is 2·rs·λ·cos(a)/sin(b). Both closed forms are taken as given.
-/

open Real

namespace SourceModeAmplitudeInADouble

/-- For a > 0 and sin(2a) ≠ 0, the coefficient ps = 2a/sin(2a) satisfies a·d(ps)/da = ps − ps²·cos(2a). -/
theorem angle_times_derivative_of_response_coefficient (a ps : ℝ) (ha : 0 < a) (hne : sin (2 * a) ≠ 0) (eps : ps = 2 * a / sin (2 * a)) :
    a * deriv (fun a ↦ 2 * a / sin (2 * a)) a = ps - ps ^ 2 * cos (2 * a) := by
  subst eps
  have hder : HasDerivAt (fun a ↦ 2 * a / sin (2 * a)) _ a :=
    ((hasDerivAt_id' _).const_mul 2).fun_div ((hasDerivAt_id' _).const_mul 2).sin hne
  rw [hder.deriv]
  field_simp

/-- For positive a, b and λ, with sin(b) and Ms nonzero, the projection 2·rs·λ·cos(a)/sin(b) for a source potential equal to S up to the gates, divided by the projection Ms for the linearly falling profile, equals b/sin(b). -/
theorem flat_to_linear_profile_projection_ratio (a b lam rs Ms : ℝ) (ha : 0 < a) (hb : 0 < b) (hlam : 0 < lam) (hne : Ms ≠ 0)
    (hne1 : sin b ≠ 0) (ers : rs = tan a * tan b)
    (eMs : Ms = 2 * lam ^ 2 * rs * cos a / (b * lam)) :
    2 * rs * lam * cos a / sin b / Ms = b / sin b := by
  subst eMs ers
  grind

end SourceModeAmplitudeInADouble
